import Mathlib

/-!
# Crossing energy of two spin states with paraboloid surfaces of equal curvature

Two electronic states of different spin have harmonic energy surfaces over the nuclear coordinates q, with the same positive definite Hessian H and minima at 0 and d ≠ 0: E₁ = ½ qᵀHq and E₂ = ΔE + ½ (q − d)ᵀH(q − d). In the theorems, rr is the reorganisation energy r = ½ dᵀHd, and gg is the offset ΔE, the energy of the minimum of state 2 above that of state 1. Both are assumed positive.

The following is taken as given. The lowest point of the crossing seam E₁ = E₂ lies on the line q = λd, along which E₁ = rr·λ² and E₂ = gg + rr·(λ − 1)². It has λ = (rr + gg)/(2·rr), which is also its Lagrange multiplier, and the crossing energy (rr + gg)²/(4·rr), measured from the minimum of state 1.
-/

open Real

namespace CrossingEnergyOfTwoSpinStates

/-- At λ = (rr + gg)/(2·rr) on the line through the two minima, the energy rr·λ² of state 1 equals the energy gg + rr·(λ − 1)² of state 2. -/
theorem energies_equal_at_crossing_point (rr gg : ℝ) (hrr : 0 < rr) (hgg : 0 < gg) :
    rr * ((rr + gg) / (2 * rr)) ^ 2 = gg + rr * ((rr + gg) / (2 * rr) - 1) ^ 2 := by
  field_simp
  ring

/-- The crossing energy measured from the minimum of state 2, (rr + gg)²/(4·rr) − gg, equals (rr − gg)²/(4·rr). -/
theorem crossing_energy_from_second_minimum (rr gg : ℝ) (hrr : 0 < rr) (hgg : 0 < gg) :
    (rr + gg) ^ 2 / (4 * rr) - gg = (rr - gg) ^ 2 / (4 * rr) := by
  field_simp
  ring

/-- At fixed reorganisation energy rr, the derivative of the crossing energy (rr + gg)²/(4·rr) with respect to the offset gg equals the multiplier λ = (rr + gg)/(2·rr). -/
theorem deriv_crossing_energy_wrt_offset_eq_multiplier (rr gg : ℝ) (hrr : 0 < rr) (hgg : 0 < gg) :
    deriv (fun gg ↦ (rr + gg) ^ 2 / (4 * rr)) gg = (rr + gg) / (2 * rr) := by
  have hder : HasDerivAt (fun gg ↦ (rr + gg) ^ 2 / (4 * rr)) _ gg :=
    (((hasDerivAt_id' _).const_add rr).fun_pow 2).div_const (4 * rr)
  rw [hder.deriv]
  ring

end CrossingEnergyOfTwoSpinStates
